import Mathlib

/-!
# Generator power for a detuned accelerator cavity

A generator of frequency fs drives one mode of an accelerator cavity through a single matched port. The walls are lossless, the beam's net drive is zero, and the field is held fixed in amplitude and phase. Vs is the peak accelerating voltage, and q is the loaded quality factor. Rs is R/Q, that is, Vs² divided by the product of the angular generator frequency 2π·fs and the stored energy. The mode frequency differs from fs by the detuning, which is ±d in the first theorem and d·sin θ in the second, with θ advancing uniformly in time. Both fs and d are ordinary frequencies, not angular ones.
-/

open Real

namespace GeneratorPowerForADetunedAccelerator

/-- The generator power at detuning ±d, written as stored energy times the sum of a leakage and a detuning term, equals Vs²/(4·Rs·q) · (1 + (2·q·d/fs)²). -/
theorem generator_power_eq_loaded_q_form (q d fs Vs Rs : ℝ) (hq : 0 < q) (hd : 0 < d) (hfs : 0 < fs) (hVs : 0 < Vs) (hRs : 0 < Rs) :
    Vs ^ 2 / (Rs * 2 * π * fs) * (2 * π * fs / q / 4 + (2 * π * d) ^ 2 / (2 * π * fs / q)) = Vs ^ 2 / (4 * Rs * q) * (1 + (2 * q * d / fs) ^ 2) := by
  field_simp
  ring

/-- For sinusoidal detuning with peak d and a loaded quality factor of fs/(2d), the mean generator power divided by Vs²/Rs is 3d/(4·fs). -/
theorem mean_power_factor_at_half_bandwidth_eq_peak_detuning (d fs : ℝ) (hd : 0 < d) (hfs : 0 < fs) :
    1 / (4 * (fs / (2 * d))) + fs / (2 * d) * d ^ 2 / (2 * fs ^ 2) = 3 * d / (4 * fs) := by
  field_simp
  ring

end GeneratorPowerForADetunedAccelerator
